import Mathlib

/-!
# Energy loss at the limits of momentum transfer for a photoelectron in a polymer film

An electron of kinetic energy E and free-electron mass m scatters inelastically in a homogeneous, isotropic polymer film. In a collision with momentum transfer ħq, a loss pole at optical energy w moves to W = w + Q, where Q = ħ²q²/(2m) is the recoil energy and W is the energy the electron loses. Energy and momentum conservation restrict Q to the range from Q₋ to Q₊, with Q₊ = E(1 + s)²/4 and Q₋ = E(1 − s)²/4. The theorems use the dimensionless variable s = √(1 − 2w/E), so that w = E(1 − s²)/2. All energies in them are divided by E: (1 − s²)/2 stands for w/E, and (1 + s)²/4 and (1 − s)²/4 stand for Q₊/E and Q₋/E.
-/

open Real

namespace EnergyLossAtTheLimitsOf

/-- In units of E, the optical energy plus the largest allowed recoil energy Q₊ equals (1 + s)(3 − s)/4. -/
theorem energy_loss_at_max_recoil (s : ℝ) (hs : 0 < s) :
    (1 - s ^ 2) / 2 + (1 + s) ^ 2 / 4 = (1 + s) * (3 - s) / 4 := by
  ring

/-- In units of E, the optical energy plus the smallest allowed recoil energy Q₋ equals (1 − s)(3 + s)/4. -/
theorem energy_loss_at_min_recoil (s : ℝ) (hs : 0 < s) :
    (1 - s ^ 2) / 2 + (1 - s) ^ 2 / 4 = (1 - s) * (3 + s) / 4 := by
  ring

end EnergyLossAtTheLimitsOf
